import Mathlib

/-!
# Voltage drop midway between the taps of a power rail

An infinitely long, uniform power rail is fed through identical via stacks at point taps with equal pitch s. The currents are static, and the supply nodes at the top of the via stacks all sit at one potential. Rv is the resistance of one via stack, r the rail resistance per length, and il the load current per length, which is uniform along the rail. Each via stack carries the current il · s, half of which flows each way along the rail. At distance x from a tap, with x between 0 and s, the voltage drop counted from the supply nodes is Rv · il · s + r · il · x · (s − x) / 2. The first term is the drop in the via stack, the second the drop along the rail.
-/

open Real

namespace VoltageDropMidwayBetweenTheTaps

/-- The derivative of the voltage drop with respect to the distance x from a tap is zero midway between two neighbouring taps. -/
theorem deriv_voltage_drop_midway_eq_zero (r il Rv s : ℝ) (hr : 0 < r) (hil : 0 < il) (hRv : 0 < Rv) (hs : 0 < s) :
    deriv (fun x ↦ Rv * il * s + r * il * x * (s - x) / 2) (s / 2) = 0 := by
  have hder : HasDerivAt (fun x ↦ Rv * il * s + r * il * x * (s - x) / 2) _ (s / 2) :=
    ((((hasDerivAt_id' _).const_mul (r * il)).fun_mul ((hasDerivAt_id' _).const_sub s)).div_const 2).const_add (Rv * il * s)
  rw [hder.deriv]
  ring

/-- Midway between two neighbouring taps, the voltage drop is Rv · il · s + r · il · s² / 8. -/
theorem voltage_drop_midway_eq (r il Rv s : ℝ) (hr : 0 < r) (hil : 0 < il) (hRv : 0 < Rv) (hs : 0 < s) :
    Rv * il * s + r * il * (s / 2) * (s - s / 2) / 2 = Rv * il * s + r * il * s ^ 2 / 8 := by
  ring

end VoltageDropMidwayBetweenTheTaps
